import Mathlib

/-!
# Sigmoidal uptake from amine-assisted ligand exchange

An aminosilane reacts irreversibly with equivalent surface hydroxyl sites at constant temperature and pressure, releasing one amine per site. A fixed fraction f of the amine stays on the surface, blocks no site and occupies holding positions (one per site) independently and at random. An unreacted site has z neighbouring positions and reacts at the rate k + mδ when m of them hold amine. Averaging gives the rate law dx/dt = k(1 − x)(1 + cx), taken here as given.

Here x is the coverage (reacted fraction of sites), t the time, k > 0 the rate constant without amine, and c = zfδ/k the cooperativity. The theorems with c assume c > 0 (assisting amine); b = −c > 0 describes hindering amine. The uptake curve is x(t) = (exp(u) − 1)/(exp(u) + c), with the scaled time u = (1 + c)kt.
-/

open Real

namespace SigmoidalUptakeFromAmineAssistedLigand

/-- For c > 0 and positive coverage x ≠ 1, the reciprocal of (1 − x)(1 + cx) splits into the partial fractions [1/(1 − x) + c/(1 + cx)]/(1 + c). -/
theorem rate_law_partial_fractions (c x : ℝ) (hc : 0 < c) (hx : 0 < x) (hne : (1 - x) * (1 + c * x) ≠ 0) (hne1 : 1 - x ≠ 0) :
    1 / ((1 - x) * (1 + c * x)) = (1 / (1 - x) + c / (1 + c * x)) / (1 + c) := by
  field_simp
  ring

/-- For c > 0 and positive coverage x ≠ 1, the exposure time ln[(1 + cx)/(1 − x)]/((1 + c)k) has as its derivative with respect to x the reciprocal of the rate k(1 − x)(1 + cx). -/
theorem deriv_time_to_coverage_eq_reciprocal_rate (c k x : ℝ) (hc : 0 < c) (hk : 0 < k) (hx : 0 < x) (hne : 1 - x ≠ 0)
    (hne1 : k * (1 - x) * (1 + c * x) ≠ 0) :
    deriv (fun x ↦ log ((1 + c * x) / (1 - x)) / ((1 + c) * k)) x = 1 / (k * (1 - x) * (1 + c * x)) := by
  have hder : HasDerivAt (fun x ↦ log ((1 + c * x) / (1 - x)) / ((1 + c) * k)) _ x :=
    (((((hasDerivAt_id' _).const_mul c).const_add 1).fun_div ((hasDerivAt_id' _).const_sub 1) hne).log (by positivity)).div_const ((1 + c) * k)
  rw [hder.deriv]
  field_simp
  ring

/-- For assisting amine (c > 0), the uptake curve satisfies dx/dt = k(1 − x)(1 + cx) at every positive time. -/
theorem uptake_curve_satisfies_rate_law_assisting (c k t : ℝ) (hc : 0 < c) (hk : 0 < k) (ht : 0 < t) :
    deriv (fun t ↦ (exp ((1 + c) * k * t) - 1) / (exp ((1 + c) * k * t) + c)) t = k * (1 - (exp ((1 + c) * k * t) - 1) / (exp ((1 + c) * k * t) + c)) * (1 + c * (exp ((1 + c) * k * t) - 1) / (exp ((1 + c) * k * t) + c)) := by
  have hder : HasDerivAt (fun t ↦ (exp ((1 + c) * k * t) - 1) / (exp ((1 + c) * k * t) + c)) _ t :=
    (((hasDerivAt_id' _).const_mul ((1 + c) * k)).exp.sub_const 1).fun_div (((hasDerivAt_id' _).const_mul ((1 + c) * k)).exp.add_const c) (by positivity)
  rw [hder.deriv]
  field_simp
  ring

/-- For hindering amine (c = −b < 0), the uptake curve satisfies dx/dt = k(1 − x)(1 − bx) at every positive time at which its denominator is nonzero. -/
theorem uptake_curve_satisfies_rate_law_hindering (k t b : ℝ) (hk : 0 < k) (ht : 0 < t) (hb : 0 < b) (hne : exp ((1 - b) * k * t) - b ≠ 0) :
    deriv (fun t ↦ (exp ((1 - b) * k * t) - 1) / (exp ((1 - b) * k * t) - b)) t = k * (1 - (exp ((1 - b) * k * t) - 1) / (exp ((1 - b) * k * t) - b)) * (1 - b * (exp ((1 - b) * k * t) - 1) / (exp ((1 - b) * k * t) - b)) := by
  have hder : HasDerivAt (fun t ↦ (exp ((1 - b) * k * t) - 1) / (exp ((1 - b) * k * t) - b)) _ t :=
    (((hasDerivAt_id' _).const_mul ((1 - b) * k)).exp.sub_const 1).fun_div (((hasDerivAt_id' _).const_mul ((1 - b) * k)).exp.sub_const b) hne
  rw [hder.deriv]
  field_simp
  ring

/-- For c > 0, the uptake curve has zero coverage at t = 0. -/
theorem uptake_curve_starts_at_zero_coverage (c k : ℝ) (hc : 0 < c) (hk : 0 < k) :
    (exp ((1 + c) * k * 0) - 1) / (exp ((1 + c) * k * 0) + c) = 0 := by
  norm_num

/-- For c > 0 and scaled time u > 0, the unreacted fraction 1 − x on the uptake curve equals (1 + c)/(exp(u) + c). -/
theorem unreacted_fraction_closed_form (c u : ℝ) (hc : 0 < c) (hu : 0 < u) :
    1 - (exp u - 1) / (exp u + c) = (1 + c) / (exp u + c) := by
  field_simp
  ring

/-- For c > 0 and positive coverage x, the rate divided by k, (1 − x)(1 + cx), expands to 1 + (c − 1)x − cx². -/
theorem scaled_rate_expanded_in_coverage (c x : ℝ) (hc : 0 < c) (hx : 0 < x) :
    (1 - x) * (1 + c * x) = 1 + (c - 1) * x - c * x ^ 2 := by
  ring

/-- For c > 0, the derivative of (1 − x)(1 + cx), the rate divided by k, with respect to the coverage x equals −(1 + c) at full coverage. -/
theorem scaled_rate_slope_at_full_coverage (c : ℝ) (hc : 0 < c) :
    deriv (fun x ↦ (1 - x) * (1 + c * x)) 1 = -(1 + c) := by
  have hder : HasDerivAt (fun x ↦ (1 - x) * (1 + c * x)) _ 1 :=
    ((hasDerivAt_id' _).const_sub 1).fun_mul (((hasDerivAt_id' _).const_mul c).const_add 1)
  rw [hder.deriv]
  ring

/-- For c > 0, the quantity x* = (c − 1)/(2c), which is the inflection coverage when c > 1, gives back the cooperativity as c = 1/(1 − 2x*). -/
theorem cooperativity_from_inflection_coverage (c : ℝ) (hc : 0 < c) (hne : 1 - 2 * (c - 1) / (2 * c) ≠ 0) :
    1 / (1 - 2 * (c - 1) / (2 * c)) = c := by
  field_simp
  ring

end SigmoidalUptakeFromAmineAssistedLigand
